import Mathlib

/-!
# Capture rate constant and rate-equation solutions for interstitial–vacancy annihilation in silicon

In a model of implanted silicon, interstitials and vacancies diffuse in three dimensions and annihilate on meeting at a capture radius Rs. There are no clusters, traps or surfaces. Each species has diffusivity w, so their relative motion has diffusivity 2w. At distance r from the centre of an absorbing sphere, the steady concentration divided by its distant value is 1 − Rs/r. The flux into the sphere gives the rate constant k1.

The rate equations replace local densities by their averages, which are functions of time y. In the balanced case, N1 is the initial density of each species. In the case with extra interstitials, N1 is the initial vacancy density and m1 is the constant excess of interstitials over vacancies. Then vm is the vacancy density at time y, and vm + m1 is the interstitial density. The quantities w, Rs, y, N1, k1 and m1 are positive.
-/

open Real

namespace CaptureRateConstantAndRateEquation

/-- The area 4π·Rs² of the capture sphere, times the relative diffusivity 2w, times the radial derivative of the profile 1 − Rs/r at r = Rs, equals 8π·w·Rs. -/
theorem capture_rate_constant_from_steady_flux (w Rs : ℝ) (hw : 0 < w) (hRs : 0 < Rs) :
    4 * π * Rs ^ 2 * 2 * w * deriv (fun r ↦ 1 - Rs / r) Rs = 8 * π * w * Rs := by
  have hder : HasDerivAt (fun r ↦ 1 - Rs / r) _ Rs :=
    ((hasDerivAt_const _ Rs).fun_div (hasDerivAt_id' _) (by positivity)).const_sub 1
  rw [hder.deriv]
  field_simp
  ring

/-- For equal densities of interstitials and vacancies, the density n = N1/(1 + k1·N1·y) satisfies the rate equation dn/dy = −k1·n² at positive times y. -/
theorem balanced_density_satisfies_rate_equation (y N1 k1 : ℝ) (hy : 0 < y) (hN1 : 0 < N1) (hk1 : 0 < k1) :
    deriv (fun y ↦ N1 / (1 + k1 * N1 * y)) y = (-k1) * (N1 / (1 + k1 * N1 * y)) ^ 2 := by
  have hder : HasDerivAt (fun y ↦ N1 / (1 + k1 * N1 * y)) _ y :=
    (hasDerivAt_const _ N1).fun_div (((hasDerivAt_id' _).const_mul (k1 * N1)).const_add 1) (by positivity)
  rw [hder.deriv]
  field_simp
  ring

/-- With an interstitial excess m1, the vacancy density vm = m1/[(1 + m1/N1)·exp(k1·m1·y) − 1] satisfies the rate equation d(vm)/dy = −k1·vm·(vm + m1) at positive times y where the denominator is nonzero. -/
theorem vacancy_density_with_excess_interstitials_satisfies_rate_equation (y N1 k1 m1 vm : ℝ) (hy : 0 < y) (hN1 : 0 < N1) (hk1 : 0 < k1) (hm1 : 0 < m1)
    (hne : (1 + m1 / N1) * exp (k1 * m1 * y) - 1 ≠ 0)
    (evm : vm = m1 / ((1 + m1 / N1) * exp (k1 * m1 * y) - 1)) :
    deriv (fun y ↦ m1 / ((1 + m1 / N1) * exp (k1 * m1 * y) - 1)) y = (-k1) * vm * (vm + m1) := by
  subst evm
  have hder : HasDerivAt (fun y ↦ m1 / ((1 + m1 / N1) * exp (k1 * m1 * y) - 1)) _ y :=
    (hasDerivAt_const _ m1).fun_div ((((hasDerivAt_id' _).const_mul (k1 * m1)).exp.const_mul (1 + m1 / N1)).sub_const 1) hne
  rw [hder.deriv]
  grind

end CaptureRateConstantAndRateEquation
